import Mathlib

/-!
# Electron scattering by acoustic and optical phonons: energy conservation and rate prefactors

Electrons in one isotropic parabolic band of a crystal absorb and emit phonons, with rates given by Fermi's golden rule. The electrons are non-degenerate, so final states count as empty. Acoustic phonons are longitudinal, with angular frequency sv·q and a scalar deformation potential; non-polar optical phonons have a single frequency and a constant coupling.

The symbols are: md, the effective mass; hb, the reduced Planck constant; kw, the magnitude of the electron's initial wavevector; q, the magnitude of the phonon wavevector; sv, the sound speed; th, the Boltzmann constant times the lattice temperature; rho, the mass density of the crystal; Xi, the acoustic deformation potential; Dop, the optical coupling constant (energy per length); om, the angular frequency of the optical phonons; En, the electron energy after an optical scattering event.
-/

open Real

namespace ElectronScatteringByAcousticAndOptical

/-- If the cosine of the angle between the electron and phonon wavevectors is −q/(2·kw) + md·sv/(hb·kw), adding the phonon wavevector to that of the electron raises the band energy by exactly the acoustic phonon energy hb·sv·q. -/
theorem energy_gain_eq_phonon_energy_at_absorption_angle (q kw md sv hb : ℝ) (hq : 0 < q) (hkw : 0 < kw) (hmd : 0 < md) (hsv : 0 < sv)
    (hhb : 0 < hb) :
    hb ^ 2 / (2 * md) * (q ^ 2 + 2 * kw * q * ((-q) / (2 * kw) + md * sv / (hb * kw))) = hb * sv * q := by
  field_simp
  ring

/-- The prefactor of the acoustic energy rate, multiplied by (th/(hb·sv))⁴, equals 2·md·sv² times the equipartition momentum relaxation rate Xi²·md·th·kw/(π·rho·sv²·hb³), divided by 16w²x. Here w is md·sv²/th and x is the electron's kinetic energy divided by th. -/
theorem acoustic_energy_rate_prefactor_via_momentum_rate (kw md sv hb th rho Xi : ℝ) (hkw : 0 < kw) (hmd : 0 < md) (hsv : 0 < sv) (hhb : 0 < hb)
    (hth : 0 < th) (hrho : 0 < rho) (hXi : 0 < Xi) :
    Xi ^ 2 * md / (4 * π * rho * hb * kw) * (th / (hb * sv)) ^ 4 = 2 * md * sv ^ 2 * (Xi ^ 2 * md * th * kw / (π * rho * sv ^ 2 * hb ^ 3)) / (16 * (md * sv ^ 2 / th) ^ 2 * (hb ^ 2 * kw ^ 2 / (2 * md * th))) := by
  field_simp
  ring

/-- For optical phonons, the product of 2π/hb, the squared coupling factor Dop²·hb/(2·rho·om) and the density of states per spin at the final energy En simplifies to Dop²·md^(3/2)·√En/(√2·π·rho·om·hb³). The phonon occupation factor is not included. -/
theorem optical_golden_rule_rate_without_occupation_factor (md hb rho Dop om En : ℝ) (hmd : 0 < md) (hhb : 0 < hb) (hrho : 0 < rho) (hDop : 0 < Dop)
    (hom : 0 < om) (hEn : 0 < En) :
    2 * π / hb * Dop ^ 2 * hb / (2 * rho * om) * (√md) ^ 3 * √En / (√2 * π ^ 2 * hb ^ 3) = Dop ^ 2 * (√md) ^ 3 * √En / (√2 * π * rho * om * hb ^ 3) := by
  field_simp

end ElectronScatteringByAcousticAndOptical
